import Mathlib

/-!
# Algebraic steps in the Puglielli–Ford turbidity formula

Light of vacuum wavelength ls crosses a medium whose density fluctuations have Ornstein–Zernike correlations of length ξ; k is the wavenumber in the medium. To second order in the permittivity fluctuations, the turbidity is π³A·F(a)/ls⁴, where A measures their strength, a = 2k²ξ², and F(a) = (2a²+2a+1)·ln(1+2a)/a³ − 2(1+a)/a² is the Puglielli–Ford function.

Summing dipole radiation gives F as the integral of (u²−2u+2)/(1+au) over 0≤u≤2, where u is one minus the cosine of the scattering angle. The damping of the mean wave gives F as (8/3)p²(L0+L2/2), where p = 1/(kξ), so a = 2/p². Here L0, L1, L2 are the Laplace transforms at p of s·jₗ(s)² for l = 0, 1, 2, with jₗ the spherical Bessel functions. With w = 1+p²/2, the relations L0 = ln(1+4/p²)/4, L1 = wL0−1/2 and L2 = (3wL1−L0)/2 are taken as hypotheses.
-/

open Real

namespace AlgebraicStepsInThePuglielliFord

/-- For positive a and u, the angular integrand (u²−2u+2)/(1+au) splits into the three terms u/a, −(2a+1)/a² and (2a²+2a+1)/(a²(1+au)). -/
theorem angular_integrand_polynomial_division (a u : ℝ) (ha : 0 < a) (hu : 0 < u) :
    (u ^ 2 - 2 * u + 2) / (1 + a * u) = u / a - (2 * a + 1) / a ^ 2 + (2 * a ^ 2 + 2 * a + 1) / (a ^ 2 * (1 + a * u)) := by
  field_simp
  ring

/-- For a positive vacuum wavelength ls, the fourth power of the vacuum wavenumber 2π/ls, divided by 6π, equals (8/3)π³/ls⁴. -/
theorem turbidity_prefactor_in_terms_of_wavelength (ls : ℝ) (hls : 0 < ls) :
    (2 * π / ls) ^ 4 / (6 * π) = 8 / 3 * π ^ 3 / ls ^ 4 := by
  field_simp
  ring

/-- For p > 0, given the assumed expressions for w, L0, L1 and L2, the factor (8/3)p²(L0 + L2/2) equals the Puglielli–Ford function F(a) at a = 2/p². -/
theorem mean_wave_factor_eq_puglielli_ford_function (p L0 w L1 L2 : ℝ) (hp : 0 < p) (eL0 : L0 = log (1 + 4 / p ^ 2) / 4)
    (ew : w = 1 + p ^ 2 / 2) (eL1 : L1 = w * L0 - 1 / 2) (eL2 : L2 = (3 * w * L1 - L0) / 2) :
    8 / 3 * p ^ 2 * (L0 + L2 / 2) = (2 * (2 / p ^ 2) ^ 2 + 2 * (2 / p ^ 2) + 1) / (2 / p ^ 2) ^ 3 * log (1 + 2 * (2 / p ^ 2)) - 2 * (1 + 2 / p ^ 2) / (2 / p ^ 2) ^ 2 := by
  subst eL2 eL1 ew eL0
  field_simp
  ring

end AlgebraicStepsInThePuglielliFord
